import Mathlib

/-!
# Spin impurity on a helical edge: longitudinal exchange, outgoing wave and flip rates

A spin at position x = 0 is exchange-coupled to a helical Luttinger edge with velocity vv and Luttinger parameter kk (ħ = 1). At a given point, y is the field Π conjugate to the edge field φ, and dd is the impurity's smearing weight; mm is the impurity's Sz. A unitary transformation shifts y by −π·lm·mm·dd, where lm = Jz/(2π·vv·kk) and Jz is the longitudinal exchange. A point force cos(w·t), with angular frequency w and time t, drives φ.

Two spin-flip processes obey detailed balance and have zero-bias rates ga/2 and gb/2. In their rates, x instead means kk·qV/kT (charge q, voltage V, thermal energy kT). Upward flips receive energies et·x·kT and (et−nv)·x·kT respectively, where et = 1−lm/2 and the second process changes the total z-spin by nv. The mean of et and et−nv, weighted by ga and gb, is tilt.
-/

open Real

namespace SpinImpurityOnAHelicalEdge

/-- For positive values of all variables, shifting y by −π·lm·mm·dd in the sum of the Π² energy density and the longitudinal exchange density cancels the term linear in y. What remains is the unshifted Π² energy density minus π·vv·kk·lm²·mm²·dd²/2. -/
theorem shift_cancels_longitudinal_exchange_term (y vv kk lm mm dd : ℝ) (hy : 0 < y) (hvv : 0 < vv) (hkk : 0 < kk) (hlm : 0 < lm)
    (hmm : 0 < mm) (hdd : 0 < dd) :
    vv * kk / (2 * π) * (y - π * lm * mm * dd) ^ 2 + vv * kk * lm * mm * dd * (y - π * lm * mm * dd) = vv * kk / (2 * π) * y ^ 2 - π * vv * kk * lm ^ 2 * mm ^ 2 * dd ^ 2 / 2 := by
  field_simp
  ring

/-- For the outgoing wave (π·kk/2)·sin(w·(t − |x|/vv))/w at a time t > 0, the slope of the right branch minus that of the left branch at x = 0, multiplied by −vv², equals the source strength π·vv·kk·cos(w·t). -/
theorem outgoing_wave_slope_jump_matches_point_force (w t vv kk : ℝ) (hw : 0 < w) (ht : 0 < t) (hvv : 0 < vv) (hkk : 0 < kk) :
    (-vv ^ 2) * (deriv (fun x ↦ π * kk / 2 * sin (w * (t - x / vv)) / w) 0 - deriv (fun x ↦ π * kk / 2 * sin (w * (t + x / vv)) / w) 0) = π * vv * kk * cos (w * t) := by
  have hder1 : HasDerivAt (fun x ↦ π * kk / 2 * sin (w * (t - x / vv)) / w) _ 0 :=
    (((((hasDerivAt_id' _).div_const vv).const_sub t).const_mul w).sin.const_mul (π * kk / 2)).div_const w
  have hder2 : HasDerivAt (fun x ↦ π * kk / 2 * sin (w * (t + x / vv)) / w) _ 0 :=
    (((((hasDerivAt_id' _).div_const vv).const_add t).const_mul w).sin.const_mul (π * kk / 2)).div_const w
  rw [hder1.deriv, hder2.deriv]
  grind

/-- With the rates of both processes taken to first order in the reduced bias x, the ratio of the total upward to the total downward flip rate has the derivative tilt = (ga·et + gb·(et − nv))/(ga + gb) with respect to x at x = 0. -/
theorem flip_rate_ratio_slope_is_rate_weighted_mean (et ga gb nv tilt : ℝ) (het : 0 < et) (hga : 0 < ga) (hgb : 0 < gb) (hnv : 0 < nv)
    (hne : ga / 2 * (1 - et * 0 / 2) + gb / 2 * (1 - (et - nv) * 0 / 2) ≠ 0)
    (etilt : tilt = (ga * et + gb * (et - nv)) / (ga + gb)) :
    deriv (fun x ↦ (ga / 2 * (1 + et * x / 2) + gb / 2 * (1 + (et - nv) * x / 2)) / (ga / 2 * (1 - et * x / 2) + gb / 2 * (1 - (et - nv) * x / 2))) 0 = tilt := by
  subst etilt
  have hder : HasDerivAt (fun x ↦ (ga / 2 * (1 + et * x / 2) + gb / 2 * (1 + (et - nv) * x / 2)) / (ga / 2 * (1 - et * x / 2) + gb / 2 * (1 - (et - nv) * x / 2))) _ 0 :=
    ((((((hasDerivAt_id' _).const_mul et).div_const 2).const_add 1).const_mul (ga / 2)).fun_add (((((hasDerivAt_id' _).const_mul (et - nv)).div_const 2).const_add 1).const_mul (gb / 2))).fun_div ((((((hasDerivAt_id' _).const_mul et).div_const 2).const_sub 1).const_mul (ga / 2)).fun_add (((((hasDerivAt_id' _).const_mul (et - nv)).div_const 2).const_sub 1).const_mul (gb / 2))) (by positivity)
  rw [hder.deriv]
  grind

end SpinImpurityOnAHelicalEdge
